import Mathlib

/-!
# Body factor and swing of a fully depleted silicon-on-sapphire transistor

A long-channel transistor has a fully depleted, uniformly doped p-type silicon film on sapphire. Mobile charge is left out of Poisson's equation, trap densities are constant and traps follow the gate, drain and back voltages are fixed, and the current is proportional to the electron charge. x is the depth from the front surface, t the film thickness, p1 and p2 the front and back surface potentials, and k = qN_A/ε_s, with doping N_A and silicon permittivity ε_s. Per area, c1, cs and c2 are the capacitances of front insulator, film and sapphire, d1 and d2 those of front and back traps. b = (c2 + d2)/cs, lam = ε_s/c1, l = ε_s/(c2 + d2), dl = d1/c1. The body factor is the gate voltage change per change of p1. kap divides all layer thicknesses, and z multiplies both trap capacitances.
-/

open Real

namespace BodyFactorAndSwingOfA

/-- For the parabolic potential in the depleted film, the electric field at the front surface is (p1 − p2)/t + kt/2. -/
theorem front_surface_field_of_depleted_film (t p1 p2 k : ℝ) (ht : 0 < t) (hp1 : 0 < p1) (hp2 : 0 < p2) (hk : 0 < k) :
    -deriv (fun x ↦ p1 + (p2 - p1) * x / t - k * x * (t - x) / 2) 0 = (p1 - p2) / t + k * t / 2 := by
  have hder : HasDerivAt (fun x ↦ p1 + (p2 - p1) * x / t - k * x * (t - x) / 2) _ 0 :=
    ((((hasDerivAt_id' _).const_mul (p2 - p1)).div_const t).const_add p1).fun_sub ((((hasDerivAt_id' _).const_mul k).fun_mul ((hasDerivAt_id' _).const_sub t)).div_const 2)
  rw [hder.deriv]
  ring

/-- For the same potential, the electric field at the back surface is (p1 − p2)/t − kt/2. -/
theorem back_surface_field_of_depleted_film (t p1 p2 k : ℝ) (ht : 0 < t) (hp1 : 0 < p1) (hp2 : 0 < p2) (hk : 0 < k) :
    -deriv (fun x ↦ p1 + (p2 - p1) * x / t - k * x * (t - x) / 2) t = (p1 - p2) / t - k * t / 2 := by
  have hder : HasDerivAt (fun x ↦ p1 + (p2 - p1) * x / t - k * x * (t - x) / 2) _ t :=
    ((((hasDerivAt_id' _).const_mul (p2 - p1)).div_const t).const_add p1).fun_sub ((((hasDerivAt_id' _).const_mul k).fun_mul ((hasDerivAt_id' _).const_sub t)).div_const 2)
  rw [hder.deriv]
  ring

/-- The back-load factor b/(1 + b) differs from its small-b form b − b² by exactly b² times the factor itself. -/
theorem remainder_for_small_back_load (b : ℝ) (hb : 0 < b) :
    b / (1 + b) - (b - b ^ 2) = b ^ 2 * b / (1 + b) := by
  field_simp
  ring

/-- The back-load factor b/(1 + b) differs from its large-b form 1 − 1/b by exactly the factor itself divided by b². -/
theorem remainder_for_large_back_load (b : ℝ) (hb : 0 < b) :
    b / (1 + b) - (1 - 1 / b) = b / (1 + b) / b ^ 2 := by
  field_simp
  ring

/-- At zero film thickness, the film term lam/(t + l) of the body factor changes with thickness at the rate −lam/l². -/
theorem film_term_slope_at_zero_thickness (l lam : ℝ) (hl : 0 < l) (hlam : 0 < lam) (hne : 0 + l ≠ 0) :
    deriv (fun t ↦ lam / (t + l)) 0 = (-lam) / l ^ 2 := by
  have hder : HasDerivAt (fun t ↦ lam / (t + l)) _ 0 :=
    (hasDerivAt_const _ lam).fun_div ((hasDerivAt_id' _).add_const l) (by positivity)
  rw [hder.deriv]
  ring

/-- The film is in series with the sapphire and back-trap capacitances, which add. At zero sapphire capacitance, the series capacitance grows with c2 at the rate (cs/(cs + d2))². -/
theorem series_capacitance_slope_at_zero_sapphire_capacitance (cs d2 : ℝ) (hcs : 0 < cs) (hd2 : 0 < d2) (hne : cs + 0 + d2 ≠ 0) :
    deriv (fun c2 ↦ cs * (c2 + d2) / (cs + c2 + d2)) 0 = (cs / (cs + d2)) ^ 2 := by
  have hder : HasDerivAt (fun c2 ↦ cs * (c2 + d2) / (cs + c2 + d2)) _ 0 :=
    (((hasDerivAt_id' _).add_const d2).const_mul cs).fun_div (((hasDerivAt_id' _).const_add cs).add_const d2) (by positivity)
  rw [hder.deriv]
  field_simp
  ring

/-- The film capacitance exceeds the series capacitance of the film and its back load c2 + d2 by cs²/(cs + d2 + c2). -/
theorem film_capacitance_minus_series_capacitance (cs c2 d2 : ℝ) (hcs : 0 < cs) (hc2 : 0 < c2) (hd2 : 0 < d2) :
    cs - cs * (c2 + d2) / (cs + c2 + d2) = cs ^ 2 / (cs + d2 + c2) := by
  field_simp
  ring

/-- Take the gate voltage per decade of current in units of (kT/q) ln 10, where kT/q is the thermal voltage, with the electron charge centred at half the film thickness. At zero thickness it changes with t at the rate (1 + dl − lam/l)/(2l). -/
theorem swing_slope_at_zero_film_thickness (l lam dl : ℝ) (hl : 0 < l) (hlam : 0 < lam) (hdl : 0 < dl)
    (hne : 1 - 0 / (2 * (0 + l)) ≠ 0) (hne1 : 0 + l ≠ 0) (hne2 : 2 * (0 + l) ≠ 0) :
    deriv (fun t ↦ (1 + dl + lam / (t + l)) / (1 - t / (2 * (t + l)))) 0 = (1 + dl - lam / l) / (2 * l) := by
  have hder : HasDerivAt (fun t ↦ (1 + dl + lam / (t + l)) / (1 - t / (2 * (t + l)))) _ 0 :=
    (((hasDerivAt_const _ lam).fun_div ((hasDerivAt_id' _).add_const l) (by positivity)).const_add (1 + dl)).fun_div (((hasDerivAt_id' _).fun_div (((hasDerivAt_id' _).add_const l).const_mul 2) (by positivity)).const_sub 1) (by positivity)
  rw [hder.deriv]
  field_simp
  ring

/-- Dividing all layer thicknesses by kap at fixed trap capacitances gives the same body factor as dividing both trap capacitances by kap at fixed thicknesses. -/
theorem thickness_scaling_equals_trap_reduction (c1 cs c2 d1 d2 kap : ℝ) (hc1 : 0 < c1) (hcs : 0 < cs) (hc2 : 0 < c2) (hd1 : 0 < d1)
    (hd2 : 0 < d2) (hkap : 0 < kap) :
    d1 / (kap * c1) + cs / c1 * (kap * c2 + d2) / (kap * cs + kap * c2 + d2) = d1 / kap / c1 + cs / c1 * (c2 + d2 / kap) / (cs + c2 + d2 / kap) := by
  field_simp

/-- When both trap capacitances are scaled by z, the body factor grows with z at the rate d1/c1 + (d2/c1)(cs/(cs + c2))² at z = 0. -/
theorem body_factor_slope_at_zero_trap_capacitance (c1 cs c2 d1 d2 : ℝ) (hc1 : 0 < c1) (hcs : 0 < cs) (hc2 : 0 < c2) (hd1 : 0 < d1)
    (hd2 : 0 < d2) (hne : cs + c2 + 0 * d2 ≠ 0) :
    deriv (fun z ↦ z * d1 / c1 + cs / c1 * (c2 + z * d2) / (cs + c2 + z * d2)) 0 = d1 / c1 + d2 / c1 * (cs / (cs + c2)) ^ 2 := by
  have hder : HasDerivAt (fun z ↦ z * d1 / c1 + cs / c1 * (c2 + z * d2) / (cs + c2 + z * d2)) _ 0 :=
    (((hasDerivAt_id' _).mul_const d1).div_const c1).fun_add (((((hasDerivAt_id' _).mul_const d2).const_add c2).const_mul (cs / c1)).fun_div (((hasDerivAt_id' _).mul_const d2).const_add (cs + c2)) (by positivity))
  rw [hder.deriv]
  field_simp
  ring

end BodyFactorAndSwingOfA
